import Mathlib

/-!
# Erasure of an amorphous mark by rim growth and internal nucleation

An amorphous ball of radius Rs, surrounded by crystal, crystallises by inward growth of its rim and by growth of nuclei born randomly and independently in the amorphous material. All fronts advance at the constant speed us, and Is is the constant nucleation rate per unit amorphous volume and time. The centre stays amorphous until the rim arrives, at time Rs/us, with probability exp(−λ), where λ = π·Is·Rs⁴/(3·us). The crossover radius Rc is the radius at which λ = 1, and τ = Rc/us. The symbol xs is the reduced radius Rs/Rc, and ws is the reduced time t/τ. A point ahead of the rim front is still amorphous with probability exp(−ws⁴). The theorems are a calculus step in bounding the centre's mean crystallisation time and an algebra step in finding the mean number of nuclei.
-/

open Real

namespace ErasureOfAnAmorphousMarkBy

/-- For positive reduced radius xs and reduced time ws, the derivative of −exp(−ws⁴)/(4·xs³) with respect to ws equals the survival probability exp(−ws⁴) multiplied by (ws/xs)³. -/
theorem antiderivative_of_weighted_survival_probability (xs ws : ℝ) (hxs : 0 < xs) (hws : 0 < ws) :
    deriv (fun ws ↦ (-exp (-ws ^ 4)) / (4 * xs ^ 3)) ws = (ws / xs) ^ 3 * exp (-ws ^ 4) := by
  have hder : HasDerivAt (fun ws ↦ (-exp (-ws ^ 4)) / (4 * xs ^ 3)) _ ws :=
    ((hasDerivAt_id' _).fun_pow 4).fun_neg.exp.fun_neg.div_const (4 * xs ^ 3)
  rw [hder.deriv]
  ring

/-- The product of the nucleation rate Is, the initial volume 4π·Rs³/3 of the mark and the time Rs/us that the rim needs to reach the centre equals 4λ, where λ = π·Is·Rs⁴/(3·us). -/
theorem nucleation_rate_times_volume_times_rim_time_eq_four_lambda (Rs us Is : ℝ) (hRs : 0 < Rs) (hus : 0 < us) (hIs : 0 < Is) :
    Is * (4 * π * Rs ^ 3 / 3) * Rs / us = 4 * (π * Is * Rs ^ 4 / (3 * us)) := by
  ring

end ErasureOfAnAmorphousMarkBy
